import Mathlib

/-!
# Thermal profiles of a slab in ac calorimetry

A slab with constant thermal properties is heated at one face by a periodically modulated power. A thermometer reads the opposite face. A link that stores no heat joins either the thermometer face or the heated face to a bath, and no heat leaves the slab elsewhere.

The variable xi is the depth from the heated face divided by the slab thickness, so the heated face is at xi = 0 and the thermometer face at xi = 1. The number b is the conductance of the link divided by that of the slab across its thickness. The profiles are solutions of θ″ = z²θ, with derivatives taken in xi, scaled to the value 1 at the thermometer face. For the oscillating temperature, z is complex, with z² = iωC/K_s (angular frequency ω, heat capacity C and conductance K_s of the slab). Here z is a positive real number.
-/

open Real

namespace ThermalProfilesOfASlabIn

/-- The profile cosh(z(1 − xi)) + (b/z) sinh(z(1 − xi)) meets the condition for a link at the thermometer face: its negative slope there equals b times its value there. -/
theorem profile_satisfies_link_condition_at_thermometer_face (z b : ℝ) (hz : 0 < z) (hb : 0 < b) :
    -deriv (fun xi ↦ cosh (z * (1 - xi)) + b / z * sinh (z * (1 - xi))) 1 = b * (cosh (z * (1 - 1)) + b / z * sinh (z * (1 - 1))) := by
  have hder : HasDerivAt (fun xi ↦ cosh (z * (1 - xi)) + b / z * sinh (z * (1 - xi))) _ 1 :=
    (((hasDerivAt_id' _).const_sub 1).const_mul z).cosh.fun_add ((((hasDerivAt_id' _).const_sub 1).const_mul z).sinh.const_mul (b / z))
  rw [hder.deriv]
  simp only [Real.sinh_eq, Real.cosh_eq, Real.tanh_eq_sinh_div_cosh]
  field_simp
  ring

/-- With the link at the thermometer face, the negative slope of the profile at the heated face is z sinh z + b cosh z. -/
theorem heated_face_slope_with_link_at_thermometer_face (z b : ℝ) (hz : 0 < z) (hb : 0 < b) :
    -deriv (fun xi ↦ cosh (z * (1 - xi)) + b / z * sinh (z * (1 - xi))) 0 = z * sinh z + b * cosh z := by
  have hder : HasDerivAt (fun xi ↦ cosh (z * (1 - xi)) + b / z * sinh (z * (1 - xi))) _ 0 :=
    (((hasDerivAt_id' _).const_sub 1).const_mul z).cosh.fun_add ((((hasDerivAt_id' _).const_sub 1).const_mul z).sinh.const_mul (b / z))
  rw [hder.deriv]
  field_simp
  ring

/-- With the link at the heated face, the profile is cosh(z(1 − xi)). Its negative slope at that face plus b times its value there is z sinh z + b cosh z. -/
theorem heated_face_balance_with_link_at_heated_face (z b : ℝ) (hz : 0 < z) (hb : 0 < b) :
    (-deriv (fun xi ↦ cosh (z * (1 - xi))) 0) + b * cosh (z * (1 - 0)) = z * sinh z + b * cosh z := by
  have hder : HasDerivAt (fun xi ↦ cosh (z * (1 - xi))) _ 0 :=
    (((hasDerivAt_id' _).const_sub 1).const_mul z).cosh
  rw [hder.deriv]
  ring

end ThermalProfilesOfASlabIn
